import Mathlib

/-!
# Delay time of a heterojunction bipolar transistor

A heterojunction bipolar transistor with quasi-static charge storage has a total delay τ, the derivative of the charge supplied through the base terminal with respect to the collector current at fixed external collector–emitter voltage. The transit frequency is 1/(2πτ).

The forward transit time is tf, the base–emitter and base–collector junction capacitances are Ce and Cm, and the emitter and collector series resistances are rE and rC. The transconductance is g, the collector current is x, and vt is the thermal voltage kT/q, so that g = x/vt. In the small-signal network, the capacitance between base and internal emitter is g·tf + Ce.

The factor n multiplies the emitter length at fixed current density. The collector current and both junction capacitances are assumed to scale as n, both resistances as 1/n, and tf stays fixed.
-/

open Real

namespace DelayTimeOfAHeterojunctionBipolar

/-- The delay expression of the small-signal network equals the sum of the forward transit time, the junction charging term and the resistive charging term. -/
theorem network_delay_eq_charge_control_delay (tf Ce Cm rE rC g : ℝ) (htf : 0 < tf) (hCe : 0 < Ce) (hCm : 0 < Cm) (hrE : 0 < rE)
    (hrC : 0 < rC) (hg : 0 < g) :
    (g * tf + Ce + Cm) / g + (rE + rC) * Cm = tf + (Ce + Cm) / g + (rE + rC) * Cm := by
  field_simp
  ring

/-- The total delay keeps its value when the collector current and both junction capacitances are multiplied by n and both series resistances are divided by n, with the transit time and the thermal voltage unchanged. -/
theorem delay_invariant_under_emitter_length_scaling (x vt tf Ce Cm rE rC n : ℝ) (hx : 0 < x) (hvt : 0 < vt) (htf : 0 < tf) (hCe : 0 < Ce)
    (hCm : 0 < Cm) (hrE : 0 < rE) (hrC : 0 < rC) (hn : 0 < n) :
    tf + vt * (n * Ce + n * Cm) / (n * x) + (rE / n + rC / n) * n * Cm = tf + vt * (Ce + Cm) / x + (rE + rC) * Cm := by
  field_simp

end DelayTimeOfAHeterojunctionBipolar
